import Mathlib

/-!
# Sensitivity of the Tafel prefactor inferred from the current of a bare copper disc

A bare copper disc of radius aa, flush with a passive plane, dissolves into a half-space of ohmic slurry with uniform conductivity kk. It carries the steady total anodic current II at applied overpotential VV, measured against a distant reference. The slurry potential is taken as uniform across the disc, equal to II times the spreading resistance 1/(4·kk·aa). The current density follows the Tafel law j·exp(η/bb), with prefactor j, Tafel constant bb (slope per decade bb·ln 10) and interface overpotential η = VV − II/(4·kk·aa).

Solving for the prefactor gives ln j = ln(II/(π·aa²)) − (VV − II/(4·kk·aa))/bb, the expression differentiated in the theorems, where log is the natural logarithm. The group u = II/(4·kk·aa·bb) is the ohmic drop in units of bb. All five variables are positive.
-/

open Real

namespace SensitivityOfTheTafelPrefactorInferred

/-- At fixed current, radius, applied overpotential and Tafel constant, the inferred Tafel prefactor j satisfies kk·∂(ln j)/∂kk = −u, where u = II/(4·kk·aa·bb). -/
theorem log_sensitivity_of_inferred_prefactor_to_conductivity (aa kk bb VV II : ℝ) (haa : 0 < aa) (hkk : 0 < kk) (hbb : 0 < bb) (hVV : 0 < VV)
    (hII : 0 < II) :
    kk * deriv (fun kk ↦ log (II / (π * aa ^ 2)) - (VV - II / (4 * kk * aa)) / bb) kk = (-II) / (4 * kk * aa * bb) := by
  have hder : HasDerivAt (fun kk ↦ log (II / (π * aa ^ 2)) - (VV - II / (4 * kk * aa)) / bb) _ kk :=
    ((((hasDerivAt_const _ II).fun_div (((hasDerivAt_id' _).const_mul 4).mul_const aa) (by positivity)).const_sub VV).div_const bb).const_sub (log (II / (π * aa ^ 2)))
  rw [hder.deriv]
  field_simp
  ring

/-- At fixed current, conductivity, applied overpotential and Tafel constant, the inferred Tafel prefactor j satisfies aa·∂(ln j)/∂aa = −(2 + u), where u = II/(4·kk·aa·bb). -/
theorem log_sensitivity_of_inferred_prefactor_to_radius (aa kk bb VV II : ℝ) (haa : 0 < aa) (hkk : 0 < kk) (hbb : 0 < bb) (hVV : 0 < VV)
    (hII : 0 < II) :
    aa * deriv (fun aa ↦ log (II / (π * aa ^ 2)) - (VV - II / (4 * kk * aa)) / bb) aa = -(2 + II / (4 * kk * aa * bb)) := by
  have hder : HasDerivAt (fun aa ↦ log (II / (π * aa ^ 2)) - (VV - II / (4 * kk * aa)) / bb) _ aa :=
    (((hasDerivAt_const _ II).fun_div (((hasDerivAt_id' _).fun_pow 2).const_mul π) (by positivity)).log (by positivity)).fun_sub ((((hasDerivAt_const _ II).fun_div ((hasDerivAt_id' _).const_mul (4 * kk)) (by positivity)).const_sub VV).div_const bb)
  rw [hder.deriv]
  field_simp
  ring

end SensitivityOfTheTafelPrefactorInferred
